import Mathlib

/-!
# Reversible voltage and heat of a fuel cell with a constant heat capacity change

A fuel cell works at constant pressure and fixed composition. All reaction quantities refer to one mole of the discharge reaction as written. x is the absolute temperature, x0 a reference temperature and d a positive temperature step. The reaction enthalpy and reaction entropy at x0 are −h and −s, with h and s positive. The heat capacity of the products minus that of the reactants is c, taken as positive and independent of temperature. At x, the reaction enthalpy is Hx = −h + c·(x − x0) and the reaction entropy is Sx = −s + c·ln(x/x0). z is the charge passed per mole of reaction (number of electrons times the Faraday constant). Ex = −(Hx − x·Sx)/z is the reversible cell voltage at x, and x·Sx is the heat the cell absorbs in a reversible discharge.
-/

open Real

namespace ReversibleVoltageAndHeatOfA

/-- Between the temperatures x and x + d, the electrical work of a reversible discharge changes by the change in the reversible heat minus c·d. -/
theorem electrical_work_difference_eq_heat_difference_sub_heat_capacity_term (x x0 d h s c z Hx Sx Ex : ℝ) (hx : 0 < x) (hx0 : 0 < x0) (hd : 0 < d) (hh : 0 < h)
    (hs : 0 < s) (hc : 0 < c) (hz : 0 < z) (eHx : Hx = (-h) + c * (x - x0))
    (eSx : Sx = (-s) + c * log (x / x0)) (eEx : Ex = (-(Hx - x * Sx)) / z) :
    z * ((-((-h) + c * (x + d - x0) - (x + d) * ((-s) + c * log ((x + d) / x0)))) / z - Ex) = (x + d) * ((-s) + c * log ((x + d) / x0)) - x * Sx - c * d := by
  subst eEx eSx eHx
  field_simp
  ring

/-- The temperature derivative of the reversible heat, minus the heat capacity change of the reaction, equals the reversible heat divided by the temperature. -/
theorem reversible_heat_slope_sub_heat_capacity_change_eq_heat_div_temperature (x x0 s c Sx : ℝ) (hx : 0 < x) (hx0 : 0 < x0) (hs : 0 < s) (hc : 0 < c)
    (eSx : Sx = (-s) + c * log (x / x0)) :
    deriv (fun x ↦ x * ((-s) + c * log (x / x0))) x - c = x * Sx / x := by
  subst eSx
  have hder : HasDerivAt (fun x ↦ x * ((-s) + c * log (x / x0))) _ x :=
    (hasDerivAt_id' _).fun_mul (((((hasDerivAt_id' _).div_const x0).log (by positivity)).const_mul c).const_add (-s))
  rw [hder.deriv]
  field_simp
  ring

/-- The charge per mole of reaction times the temperature derivative of the reversible voltage equals the reaction entropy at that temperature. -/
theorem charge_mul_voltage_slope_eq_reaction_entropy (x x0 h s c z Sx : ℝ) (hx : 0 < x) (hx0 : 0 < x0) (hh : 0 < h) (hs : 0 < s) (hc : 0 < c)
    (hz : 0 < z) (eSx : Sx = (-s) + c * log (x / x0)) :
    z * deriv (fun x ↦ (-((-h) + c * (x - x0) - x * ((-s) + c * log (x / x0)))) / z) x = Sx := by
  subst eSx
  have hder : HasDerivAt (fun x ↦ (-((-h) + c * (x - x0) - x * ((-s) + c * log (x / x0)))) / z) _ x :=
    (((((hasDerivAt_id' _).sub_const x0).const_mul c).const_add (-h)).fun_sub ((hasDerivAt_id' _).fun_mul (((((hasDerivAt_id' _).div_const x0).log (by positivity)).const_mul c).const_add (-s)))).fun_neg.div_const z
  rw [hder.deriv]
  field_simp
  ring

/-- The reversible voltage minus the temperature times its temperature derivative equals the thermoneutral voltage, which is minus the reaction enthalpy divided by the charge per mole of reaction. -/
theorem voltage_sub_temperature_mul_slope_eq_thermoneutral_voltage (x x0 h s c z Hx Sx Ex : ℝ) (hx : 0 < x) (hx0 : 0 < x0) (hh : 0 < h) (hs : 0 < s)
    (hc : 0 < c) (hz : 0 < z) (eHx : Hx = (-h) + c * (x - x0))
    (eSx : Sx = (-s) + c * log (x / x0)) (eEx : Ex = (-(Hx - x * Sx)) / z) :
    Ex - x * deriv (fun x ↦ (-((-h) + c * (x - x0) - x * ((-s) + c * log (x / x0)))) / z) x = (-Hx) / z := by
  subst eEx eSx eHx
  have hder : HasDerivAt (fun x ↦ (-((-h) + c * (x - x0) - x * ((-s) + c * log (x / x0)))) / z) _ x :=
    (((((hasDerivAt_id' _).sub_const x0).const_mul c).const_add (-h)).fun_sub ((hasDerivAt_id' _).fun_mul (((((hasDerivAt_id' _).div_const x0).log (by positivity)).const_mul c).const_add (-s)))).fun_neg.div_const z
  rw [hder.deriv]
  field_simp
  ring

end ReversibleVoltageAndHeatOfA
